import Mathlib

/-!
# Stress left in an adherent film by grain-boundary diffusion: a shear-lag model

An elastic film (thickness hs, plane-strain modulus Ms, initial tension s0) adheres to an elastic shear foundation of stiffness gs. Atoms diffuse from its flat surface into grain boundaries spaced ds apart, relaxing their depth-averaged traction sb. With transfer length ps = √(Ms·hs/gs) and zs = ds/(2ps), the profiles at position x from a grain's centre are

stress across the boundaries: sig = s0 − (s0 − sb)cosh(x/ps)/cosh(zs),
displacement: us = −(ps/Ms)(s0 − sb)sinh(x/ps)/cosh(zs).

gap is the thickness inserted per boundary, gapt its value at time t, rate its time derivative. Mean stress is s0 − Ms·gap/ds; Fs = 1 − tanh(zs)/zs. Ks is the traction drop per inserted thickness, z the depth below the surface, Bs = ΩwD/(kT) (atomic volume Ω, boundary diffusion width w, diffusivity D, thermal energy kT), and Ls = 3Bs/hs² the coefficient in rate = Ls·sb.
-/

open Real

namespace StressLeftInAnAdherentFilm

/-- At the grain boundary x = ds/2, the stress profile equals the boundary traction sb. -/
theorem stress_at_boundary_eq_traction (ps ds s0 sb : ℝ) (hps : 0 < ps) (hds : 0 < ds) (hs0 : 0 < s0) (hsb : 0 < sb) :
    s0 - (s0 - sb) * cosh (ds / 2 / ps) / cosh (ds / (2 * ps)) = sb := by
  field_simp
  ring

/-- For x > 0, the stress and displacement profiles satisfy the force balance between film and foundation: hs times the x-derivative of the stress equals gs·us. -/
theorem profiles_satisfy_force_balance (x ps ds Ms s0 sb hs gs zs us : ℝ) (hx : 0 < x) (hps : 0 < ps) (hds : 0 < ds)
    (hMs : 0 < Ms) (hs0 : 0 < s0) (hsb : 0 < sb) (hhs : 0 < hs) (egs : gs = Ms * hs / ps ^ 2)
    (ezs : zs = ds / (2 * ps))
    (eus : us = (-(ps / Ms)) * (s0 - sb) * sinh (x / ps) / cosh zs) :
    hs * deriv (fun x ↦ s0 - (s0 - sb) * cosh (x / ps) / cosh (ds / (2 * ps))) x = gs * us := by
  subst eus ezs egs
  have hder : HasDerivAt (fun x ↦ s0 - (s0 - sb) * cosh (x / ps) / cosh (ds / (2 * ps))) _ x :=
    ((((hasDerivAt_id' _).div_const ps).cosh.const_mul (s0 - sb)).div_const (cosh (ds / (2 * ps)))).const_sub s0
  rw [hder.deriv]
  field_simp

/-- For x > 0, the profiles satisfy Hooke's law in plane strain: s0 plus Ms times the x-derivative of the displacement equals the stress sig. -/
theorem profiles_satisfy_hooke_law (x ps ds Ms s0 sb zs sig : ℝ) (hx : 0 < x) (hps : 0 < ps) (hds : 0 < ds) (hMs : 0 < Ms)
    (hs0 : 0 < s0) (hsb : 0 < sb) (ezs : zs = ds / (2 * ps))
    (esig : sig = s0 - (s0 - sb) * cosh (x / ps) / cosh zs) :
    s0 + Ms * deriv (fun x ↦ (-(ps / Ms)) * (s0 - sb) * sinh (x / ps) / cosh (ds / (2 * ps))) x = sig := by
  subst esig ezs
  have hder : HasDerivAt (fun x ↦ (-(ps / Ms)) * (s0 - sb) * sinh (x / ps) / cosh (ds / (2 * ps))) _ x :=
    (((hasDerivAt_id' _).div_const ps).sinh.const_mul ((-(ps / Ms)) * (s0 - sb))).div_const (cosh (ds / (2 * ps)))
  rw [hder.deriv]
  field_simp
  ring

/-- With gap equal to the displacement at −ds/2 minus that at ds/2, the mean stress s0 − Ms·gap/ds equals Fs·s0 + (1 − Fs)·sb. -/
theorem mean_stress_from_initial_stress_and_traction (ps ds Ms s0 sb zs Fs gap : ℝ) (hps : 0 < ps) (hds : 0 < ds) (hMs : 0 < Ms)
    (hs0 : 0 < s0) (hsb : 0 < sb) (ezs : zs = ds / (2 * ps)) (eFs : Fs = 1 - tanh zs / zs)
    (egap : gap = (-(ps / Ms)) * (s0 - sb) * sinh ((-ds) / 2 / ps) / cosh (ds / (2 * ps)) - (-(ps / Ms)) * (s0 - sb) * sinh (ds / 2 / ps) / cosh (ds / (2 * ps))) :
    s0 - Ms * gap / ds = Fs * s0 + (1 - Fs) * sb := by
  subst egap eFs ezs
  simp only [Real.sinh_eq, Real.cosh_eq, Real.tanh_eq_sinh_div_cosh]
  field_simp
  ring

/-- The depth profile of the boundary traction, (rate/Bs)(hs·z − z²/2), has zero z-derivative at z = hs. This is the condition that no atoms flow into the interface with the substrate. -/
theorem traction_gradient_vanishes_at_interface (hs Bs rate : ℝ) (hhs : 0 < hs) (hBs : 0 < Bs) (hrate : 0 < rate) :
    deriv (fun z ↦ rate / Bs * (hs * z - z ^ 2 / 2)) hs = 0 := by
  have hder : HasDerivAt (fun z ↦ rate / Bs * (hs * z - z ^ 2 / 2)) _ hs :=
    (((hasDerivAt_id' _).const_mul hs).fun_sub (((hasDerivAt_id' _).fun_pow 2).div_const 2)).const_mul (rate / Bs)
  rw [hder.deriv]
  ring

/-- If the inserted thickness at time t is (s0/Ks)(1 − exp(−Ks·Ls·t)), with Ks = Ms/(2ps·tanh(zs)), then the mean stress is s0·[Fs + (1 − Fs)·exp(−Ks·Ls·t)]. -/
theorem mean_stress_for_exponential_insertion (t ps ds Ms s0 Ls zs Fs Ks gapt : ℝ) (ht : 0 < t) (hps : 0 < ps) (hds : 0 < ds)
    (hMs : 0 < Ms) (hs0 : 0 < s0) (hLs : 0 < Ls) (ezs : zs = ds / (2 * ps))
    (eFs : Fs = 1 - tanh zs / zs) (eKs : Ks = Ms / (2 * ps * tanh zs))
    (egapt : gapt = s0 / Ks * (1 - exp ((-Ks) * Ls * t))) :
    s0 - Ms * gapt / ds = s0 * (Fs + (1 - Fs) * exp ((-Ks) * Ls * t)) := by
  subst egapt eKs eFs ezs
  field_simp
  ring

/-- With Ks = Ms/(2ps·tanh(zs)) and Ls written out as 3Bs/hs², the relaxation time 1/(Ks·Ls) equals 2ps·hs²·tanh(zs)/(3Ms·Bs). -/
theorem relaxation_time_formula (ps ds Ms hs Bs zs Ks : ℝ) (hps : 0 < ps) (hds : 0 < ds) (hMs : 0 < Ms) (hhs : 0 < hs)
    (hBs : 0 < Bs) (ezs : zs = ds / (2 * ps)) (eKs : Ks = Ms / (2 * ps * tanh zs)) :
    1 / (Ks * 3 * Bs / hs ^ 2) = 2 * ps * hs ^ 2 * tanh zs / (3 * Ms * Bs) := by
  subst eKs ezs
  field_simp

/-- When the boundary traction is zero, the stress at the centre of a grain is s0·(1 − 1/cosh(zs)). -/
theorem relaxed_stress_at_grain_centre (ps ds s0 zs : ℝ) (hps : 0 < ps) (hds : 0 < ds) (hs0 : 0 < s0) (ezs : zs = ds / (2 * ps)) :
    s0 - (s0 - 0) * cosh (0 / ps) / cosh (ds / (2 * ps)) = s0 * (1 - 1 / cosh zs) := by
  subst ezs
  simp
  ring

/-- When the boundary traction is zero, the shear traction −gs·us that the foundation exerts on the film at x = ds/2, with gs = Ms·hs/ps², equals (hs/ps)·s0·tanh(zs). -/
theorem relaxed_interface_shear_at_boundary (ps ds Ms s0 hs zs : ℝ) (hps : 0 < ps) (hds : 0 < ds) (hMs : 0 < Ms) (hs0 : 0 < s0)
    (hhs : 0 < hs) (ezs : zs = ds / (2 * ps)) :
    (-(Ms * hs / ps ^ 2)) * ((-(ps / Ms)) * (s0 - 0) * sinh (ds / 2 / ps) / cosh (ds / (2 * ps))) = hs / ps * s0 * tanh zs := by
  subst ezs
  simp only [Real.sinh_eq, Real.cosh_eq, Real.tanh_eq_sinh_div_cosh]
  field_simp
  ring

end StressLeftInAnAdherentFilm
